import Mathlib

/-!
# Survival in a bow-tie level crossing: error of the independent-crossing product

An electron starts at t = −∞ in a state |0⟩ of zero energy and evolves coherently until t = +∞. Constant real couplings Vⱼ join |0⟩ to mutually uncoupled states with energies βⱼt, βⱼ ≠ 0 (the bow-tie model). With pⱼ = exp(−πVⱼ²/(ħ|βⱼ|)), u is the product of the pⱼ over positive slopes βⱼ and v the product over negative slopes; an empty product is 1.

The exact amplitude for ending in |0⟩, taken as given here, is u + v − 1. Treating the simultaneous crossings as independent Landau–Zener crossings, which is wrong in general, gives uv. The survival probabilities are the squares of these amplitudes.

In a symmetric linear triple quantum dot, |0⟩ is the middle dot, both couplings equal V, and the slopes are ±β with β > 0. There u = v = q, where q = exp(−πV²/(ħβ)).
-/

open Real

namespace SurvivalInABowTieLevel

/-- For positive u and v, the independent-crossing amplitude uv minus the exact survival amplitude u + v − 1 equals (1 − u)(1 − v). -/
theorem product_amplitude_error_factorization (u v : ℝ) (hu : 0 < u) (hv : 0 < v) :
    u * v - (u + v - 1) = (1 - u) * (1 - v) := by
  ring

/-- For the symmetric triple dot with q > 0, the independent-crossing probability q⁴ of ending in the middle dot minus the exact probability (1 − 2q)² equals (1 − q)²(q² + 2q − 1). -/
theorem symmetric_triple_dot_probability_error_factorization (q : ℝ) (hq : 0 < q) :
    q ^ 4 - (1 - 2 * q) ^ 2 = (1 - q) ^ 2 * (q ^ 2 + 2 * q - 1) := by
  ring

end SurvivalInABowTieLevel
